import Mathlib

/-!
# Basal faults and plate thickness in the powder line broadening of hcp metals

Powder lines hkl of a hexagonal close-packed metal are broadened by crystal size and by random basal faults. The indices h and k appear as hh and kk, taken as positive reals; pa and pb are the deformation and growth fault probabilities per layer. Assume kinematic scattering and narrow lines. For l ≠ 0 define y = (1/D_eff − 1/D)·c²/(|l|d), with D_eff the effective size, D the mean column length normal to the reflecting planes, d their spacing and c the cell height. For h − k not divisible by 3, to first order in the probabilities, y_e = 3pa + 3pb (even l) and y_o = 3pa + pb (odd l). The probabilities are recovered as (3y_o − y_e)/6 and (y_e − y_o)/2. For basal plates of thickness t, leaving the thickness term of 1/D unsubtracted adds x = c/t to both y_e and y_o.
-/

open Real

namespace BasalFaultsAndPlateThicknessIn

/-- For positive h and k, the quadratic form h² + hk + k² of the basal indices equals (h − k)² + 3hk. -/
theorem basal_index_form_eq_difference_sq_add_three_mul (hh kk : ℝ) (hhh : 0 < hh) (hkk : 0 < kk) :
    hh ^ 2 + hh * kk + kk ^ 2 = (hh - kk) ^ 2 + 3 * hh * kk := by
  ring

/-- If the thickness term x is added to both first-order values y_e and y_o, the estimate (y_e − y_o)/2 still equals the growth fault probability pb. -/
theorem growth_fault_estimate_unchanged_by_thickness_term (pa pb x : ℝ) (hpa : 0 < pa) (hpb : 0 < pb) (hx : 0 < x) :
    (3 * pa + 3 * pb + x - (3 * pa + pb + x)) / 2 = pb := by
  ring

/-- If the thickness term x is added to both first-order values y_e and y_o, the estimate (3y_o − y_e)/6 equals the deformation fault probability pa plus x/3. -/
theorem deformation_fault_estimate_raised_by_third_of_thickness_term (pa pb x : ℝ) (hpa : 0 < pa) (hpb : 0 < pb) (hx : 0 < x) :
    (3 * (3 * pa + pb + x) - (3 * pa + 3 * pb + x)) / 6 = pa + x / 3 := by
  ring

end BasalFaultsAndPlateThicknessIn
